import Mathlib

/-!
# Velocity–displacement correlation and velocity spectrum of a damped phonon mode

A phonon mode with complex mass-weighted coordinate Q is treated classically at temperature T. It obeys Q̈ = −2g Q̇ − Ω² Q + η, where η is white Gaussian noise with ⟨η(t)η*(t′)⟩ = 4g k_BT δ(t − t′). Here g is the decay rate of the mode amplitude, w is the angular frequency of the damped oscillation, and Ω = √(w² + g²) is the undamped angular frequency. The time is t, and Cx is the velocity–displacement correlation ⟨Q̇(t)Q*(0)⟩ divided by k_BT. The velocity spectrum S(ω) is the Fourier transform of ⟨Q̇(t)Q̇*(0)⟩ over time, with S(ω)/k_BT = 4gω²/((ω² − Ω²)² + 4g²ω²).
-/

open Real

namespace VelocityDisplacementCorrelationAndVelocitySpectrum

/-- For t > 0, the time derivative of the displacement autocorrelation ⟨Q(t)Q*(0)⟩/k_BT = e^(−gt)(cos wt + (g/w) sin wt)/(w² + g²) is Cx = −e^(−gt) sin(wt)/w. -/
theorem deriv_displacement_autocorrelation (g w t Cx : ℝ) (hg : 0 < g) (hw : 0 < w) (ht : 0 < t)
    (eCx : Cx = (-exp ((-g) * t)) * sin (w * t) / w) :
    deriv (fun t ↦ exp ((-g) * t) * (cos (w * t) + g / w * sin (w * t)) / (w ^ 2 + g ^ 2)) t = Cx := by
  subst eCx
  have hder : HasDerivAt (fun t ↦ exp ((-g) * t) * (cos (w * t) + g / w * sin (w * t)) / (w ^ 2 + g ^ 2)) _ t :=
    (((hasDerivAt_id' _).const_mul (-g)).exp.fun_mul (((hasDerivAt_id' _).const_mul w).cos.fun_add (((hasDerivAt_id' _).const_mul w).sin.const_mul (g / w)))).div_const (w ^ 2 + g ^ 2)
  rw [hder.deriv]
  field_simp
  ring

/-- At the undamped angular frequency ω = √(w² + g²), the expression for S(ω)/k_BT equals 1/g. -/
theorem velocity_spectrum_at_undamped_frequency (g w : ℝ) (hg : 0 < g) (hw : 0 < w)
    (hne : ((√(w ^ 2 + g ^ 2)) ^ 2 - (w ^ 2 + g ^ 2)) ^ 2 + 4 * g ^ 2 * (√(w ^ 2 + g ^ 2)) ^ 2 ≠ 0) :
    4 * g * (√(w ^ 2 + g ^ 2)) ^ 2 / (((√(w ^ 2 + g ^ 2)) ^ 2 - (w ^ 2 + g ^ 2)) ^ 2 + 4 * g ^ 2 * (√(w ^ 2 + g ^ 2)) ^ 2) = 1 / g := by
  field_simp
  rw [Real.sq_sqrt (by positivity)]
  ring

end VelocityDisplacementCorrelationAndVelocitySpectrum
